# Charge conjugation reverses the vacuum value of an invariant Hermitian observable in a finite matrix model

## A symmetrised sum that comes out as one half

To study the charge that a nucleus induces in the electron vacuum, I replace the Dirac Hamiltonian by a finite Hermitian matrix and weight each mode by half the sign of its energy. I expected this symmetrised sum to vanish without a nucleus, and to change sign with the nuclear charge. But for $H=\mathrm{diag}(1,1,-1)$ and the identity as observable I get $1/2$. What does charge conjugation require that my matrix lacks?

## A symmetry that pairs the modes

Your weighting makes the value well defined, but does not by itself make it cancel. A charge-conjugation symmetry of the Hamiltonian that also preserves the observable is sufficient. Let $v_k$ be orthonormal eigenvectors of $H$ with energies $E_k$, let $A$ be a Hermitian observable, and put

$$\rho_A(H)=\tfrac12\sum_k \operatorname{sign}(E_k)\,v_k^\dagger A v_k,\qquad \operatorname{sign}(0)=0.$$

For electrons of charge $-e$ and $A$ a projector onto a position, this is the induced charge in units of $e$ when the negative-energy modes are filled, the positive-energy modes are empty and no mode has zero energy. The commutator form of the number density has the opposite sign.

**Independence of the eigenbasis.** Collect the $v_k$ as columns of $V$. Let $W$ be another eigenbasis, with energies $F_i$, and let $O=W^\dagger V$. Evaluating $W^\dagger HV$ in two ways gives $O_{ij}E_j=F_iO_{ij}$. Nonzero overlaps therefore join equal energies, so $O_{ij}\operatorname{sign}(E_j)=\operatorname{sign}(F_i)O_{ij}$. Multiplying by $W$ on the left and $V^\dagger$ on the right gives

$$V\operatorname{sign}(E)V^\dagger=W\operatorname{sign}(F)W^\dagger=:S,$$

where $\operatorname{sign}(E)$ and $\operatorname{sign}(F)$ are diagonal matrices. Hence $\rho_A(H)=\tfrac12\operatorname{tr}(AS)$ in either basis.

**Reversal.** Let a bar denote entrywise complex conjugation, and let $U$ be unitary with $U\bar HU^\dagger=-H'$ and $U\bar AU^\dagger=A$. Put $w_k=U\bar v_k$. These vectors are orthonormal, since $w_j^\dagger w_k=\overline{v_j^\dagger v_k}=\delta_{jk}$, and

$$H'w_k=-U\bar HU^\dagger U\bar v_k=-U\bar H\bar v_k=-E_kw_k.$$

The second relation gives $U^\dagger AU=\bar A$, so

$$w_k^\dagger Aw_k=\bar v_k^\dagger\bar A\bar v_k=\overline{v_k^\dagger Av_k}=v_k^\dagger Av_k,$$

because $A$ is Hermitian. Each expectation value stays and each sign flips, so $\rho_A(H')=-\rho_A(H)$. If $H'=H$, the value is zero.

**A potential of strength $Z$.** Take $H=H_0+ZP$ with real $Z$, $U\bar H_0U^\dagger=-H_0$ and $U\bar PU^\dagger=P$. Then

$$U\bar HU^\dagger=-H_0+ZP=-(H_0-ZP),$$

so reversing $Z$ reverses the value.

Your matrix fails the condition $U\bar HU^\dagger=-H$: that relation would pair each energy with its negative, and $1,1,-1$ cannot be paired. The identity is invariant under every $U$, and its value is $\tfrac12(1+1-1)=\tfrac12$.

## Two levels with numbers

Take $H_0=\mathrm{diag}(7,-7)$, $P=A=U=\sigma_x$ and $Z=24$. Then

$$H=\begin{pmatrix}7&24\\24&-7\end{pmatrix},\qquad v_1=\tfrac15\begin{pmatrix}4\\3\end{pmatrix},\quad v_2=\tfrac15\begin{pmatrix}-3\\4\end{pmatrix},$$

with energies $25$ and $-25$. The expectation values of $\sigma_x$ are $24/25$ and $-24/25$, so $\rho_A=\tfrac12(24/25+24/25)=24/25$. At $Z=-24$ the vectors $\sigma_xv_1$ and $\sigma_xv_2$ have energies $-25$ and $25$ and the same expectation values as before, which gives $-24/25$.

## What the Lean statements say

The finite type `n` labels the basis states. `IsEigenbasis H V E` says that the columns of `V` are orthonormal eigenvectors of `H` with real energies `E`; `ᴴ` is the adjoint and `cc` the entrywise conjugate. `vacuumValue A V E` is $\rho_A$ computed from a chosen eigenbasis, and `vacuumValue_unique` makes it a property of `H` and `A`. Zero modes have weight zero, so `H` need not be invertible.

In `vacuumValue_conjugate`, `hU` says that `U` is unitary, while `hH` and `hUA` are the two symmetry relations. They stand for charge conjugation of the one-particle modes, which maps a mode of energy $E$ in a potential to a mode of energy $-E$ in the reversed potential and preserves the projector onto a position. The relations are assumed for the given matrices, not derived from the Dirac equation.

For non-interacting electrons in a fixed field, represented in a finite basis that keeps the symmetry relations, the result gives the oddness in $Z$ expected of the one-loop vacuum-polarisation charge, to which the Uehling and Wichmann–Kroll terms belong. A basis that breaks the symmetry relations need not show this oddness. For the Dirac field around a nucleus in continuous space the basis is infinite, and the mode sum needs regularisation and renormalisation. The interaction between the electrons of a real atom is also left out here.

```lean
import Mathlib

open Matrix

namespace VacuumChargeConjugation

noncomputable section

variable {n : Type*} [Fintype n] [DecidableEq n]

/-- The columns of `V` are orthonormal eigenvectors of the Hamiltonian `H`,
with real energies `E`. -/
structure IsEigenbasis (H V : Matrix n n ℂ) (E : n → ℝ) : Prop where
  orthonormal : Vᴴ * V = 1
  eigen : H * V = V * diagonal (fun k => (E k : ℂ))

/-- The symmetrised vacuum value of `A`: half the sum over modes of the sign of the energy
times the expectation value of `A`. Modes of zero energy have weight zero. -/
def vacuumValue (A V : Matrix n n ℂ) (E : n → ℝ) : ℂ :=
  1 / 2 * ∑ k, (Real.sign (E k) : ℂ) * (Vᴴ * A * V) k k

/-- Entrywise complex conjugation of a matrix. -/
def cc (M : Matrix n n ℂ) : Matrix n n ℂ := M.map (starRingEnd ℂ)

omit [DecidableEq n] in
/-- Complex conjugation respects products of operators. -/
theorem cc_mul (M N : Matrix n n ℂ) : cc (M * N) = cc M * cc N := by
  ext i j
  simp [cc, Matrix.mul_apply]

omit [Fintype n] [DecidableEq n] in
/-- Complex conjugation commutes with taking the adjoint. -/
theorem cc_conjTranspose (M : Matrix n n ℂ) : cc Mᴴ = (cc M)ᴴ := by
  ext i j
  simp [cc]

/-- Every Hermitian Hamiltonian has an orthonormal eigenbasis with real energies. -/
theorem exists_eigenbasis {H : Matrix n n ℂ} (hH : H.IsHermitian) :
    ∃ V E, IsEigenbasis H V E := by
  refine ⟨(hH.eigenvectorUnitary : Matrix n n ℂ), hH.eigenvalues, ⟨?_, ?_⟩⟩
  · exact Matrix.mem_unitaryGroup_iff'.mp hH.eigenvectorUnitary.2
  · ext i j
    have h := congrFun (hH.mulVec_eigenvectorBasis j) i
    rw [Matrix.mul_diagonal]
    simpa [Matrix.mul_apply, Matrix.mulVec, dotProduct,
      Matrix.IsHermitian.eigenvectorUnitary_apply, mul_comm] using h

/-- The vacuum value depends only on the Hamiltonian and the observable:
any two eigenbases of `H` give the same result. -/
theorem vacuumValue_unique (A : Matrix n n ℂ) {H V W : Matrix n n ℂ} {E F : n → ℝ}
    (hV : IsEigenbasis H V E) (hW : IsEigenbasis H W F) :
    vacuumValue A V E = vacuumValue A W F := by
  -- the vacuum value is half the trace of `A` times `X * sign(e) * Xᴴ`
  have tr : ∀ (X : Matrix n n ℂ) (e : n → ℝ), vacuumValue A X e =
      1 / 2 * trace (A * (X * diagonal (fun k => (Real.sign (e k) : ℂ)) * Xᴴ)) := by
    intro X e
    have h : trace (A * (X * diagonal (fun k => (Real.sign (e k) : ℂ)) * Xᴴ)) =
        trace (Xᴴ * A * X * diagonal (fun k => (Real.sign (e k) : ℂ))) := by
      rw [← Matrix.mul_assoc, Matrix.trace_mul_comm]
      simp only [Matrix.mul_assoc]
    rw [h, vacuumValue, Matrix.trace]
    congr 1
    apply Finset.sum_congr rfl
    intro k _
    rw [Matrix.diag_apply, Matrix.mul_diagonal, mul_comm]
  have hV' : V * Vᴴ = 1 := mul_eq_one_comm.mp hV.orthonormal
  have hW' : W * Wᴴ = 1 := mul_eq_one_comm.mp hW.orthonormal
  -- overlaps connect only states of equal energy
  have key : Wᴴ * V * diagonal (fun k => (E k : ℂ)) =
      diagonal (fun k => (F k : ℂ)) * (Wᴴ * V) := by
    calc Wᴴ * V * diagonal (fun k => (E k : ℂ))
        = Wᴴ * H * 1 * V := by
          rw [Matrix.mul_assoc, ← hV.eigen, Matrix.mul_one, Matrix.mul_assoc]
      _ = Wᴴ * (H * W) * Wᴴ * V := by rw [← hW']; simp only [Matrix.mul_assoc]
      _ = (Wᴴ * W) * diagonal (fun k => (F k : ℂ)) * (Wᴴ * V) := by
          rw [hW.eigen]; simp only [Matrix.mul_assoc]
      _ = diagonal (fun k => (F k : ℂ)) * (Wᴴ * V) := by
          rw [hW.orthonormal, Matrix.one_mul]
  have signs : Wᴴ * V * diagonal (fun k => (Real.sign (E k) : ℂ)) =
      diagonal (fun k => (Real.sign (F k) : ℂ)) * (Wᴴ * V) := by
    ext i j
    have hij := congrFun (congrFun key i) j
    rw [Matrix.mul_diagonal, Matrix.diagonal_mul] at hij ⊢
    by_cases hz : (Wᴴ * V) i j = 0
    · rw [hz, zero_mul, mul_zero]
    · have he : (E j : ℂ) = (F i : ℂ) :=
        mul_left_cancel₀ hz (hij.trans (mul_comm _ _))
      rw [Complex.ofReal_injective he, mul_comm]
  rw [tr, tr]
  congr 3
  calc V * diagonal (fun k => (Real.sign (E k) : ℂ)) * Vᴴ
      = (W * Wᴴ) * V * diagonal (fun k => (Real.sign (E k) : ℂ)) * Vᴴ := by
        rw [hW', Matrix.one_mul]
    _ = W * (Wᴴ * V * diagonal (fun k => (Real.sign (E k) : ℂ))) * Vᴴ := by
        simp only [Matrix.mul_assoc]
    _ = W * diagonal (fun k => (Real.sign (F k) : ℂ)) * Wᴴ * (V * Vᴴ) := by
        rw [signs]; simp only [Matrix.mul_assoc]
    _ = W * diagonal (fun k => (Real.sign (F k) : ℂ)) * Wᴴ := by
        rw [hV', Matrix.mul_one]

/-- If `U` is unitary and `U * cc H * Uᴴ = -H'`, then `U` carries the complex-conjugated
eigenvectors of `H` to eigenvectors of `H'` with opposite energies. -/
theorem IsEigenbasis.conjugate {H H' U V : Matrix n n ℂ} {E : n → ℝ}
    (h : IsEigenbasis H V E) (hU : Uᴴ * U = 1) (hH : U * cc H * Uᴴ = -H') :
    IsEigenbasis H' (U * cc V) (fun k => -E k) := by
  constructor
  · have h1 : (cc V)ᴴ * cc V = 1 := by
      rw [← cc_conjTranspose, ← cc_mul, h.orthonormal]
      ext i j
      by_cases hij : i = j <;> simp [cc, Matrix.one_apply, hij]
    calc (U * cc V)ᴴ * (U * cc V) = (cc V)ᴴ * ((Uᴴ * U) * cc V) := by
          rw [Matrix.conjTranspose_mul]; simp only [Matrix.mul_assoc]
      _ = 1 := by rw [hU, Matrix.one_mul, h1]
  · have h2 : H' = -(U * cc H * Uᴴ) := by rw [hH, neg_neg]
    have h3 : cc H * cc V = cc V * diagonal (fun k => (E k : ℂ)) := by
      rw [← cc_mul, h.eigen, cc_mul]
      congr 1
      ext i j
      by_cases hij : i = j <;> simp [cc, hij]
    have h4 : diagonal (fun k => ((-E k : ℝ) : ℂ)) = -diagonal (fun k => (E k : ℂ)) := by
      ext i j
      by_cases hij : i = j <;> simp [hij]
    calc H' * (U * cc V) = -(U * (cc H * ((Uᴴ * U) * cc V))) := by
          rw [h2]; simp only [Matrix.neg_mul, Matrix.mul_assoc]
      _ = U * cc V * diagonal (fun k => ((-E k : ℝ) : ℂ)) := by
          rw [hU, Matrix.one_mul, h3, h4, Matrix.mul_neg, Matrix.mul_assoc]

/-- Charge conjugation reverses the vacuum value: if `U` is unitary, `U * cc H * Uᴴ = -H'` and
`U * cc A * Uᴴ = A` for a Hermitian observable `A`, the values for `H'` and `H` are opposite. -/
theorem vacuumValue_conjugate {H H' A U V W : Matrix n n ℂ} {E F : n → ℝ}
    (hV : IsEigenbasis H V E) (hW : IsEigenbasis H' W F) (hA : A.IsHermitian)
    (hU : Uᴴ * U = 1) (hH : U * cc H * Uᴴ = -H') (hUA : U * cc A * Uᴴ = A) :
    vacuumValue A W F = -vacuumValue A V E := by
  rw [vacuumValue_unique A hW (hV.conjugate hU hH)]
  have hc : Uᴴ * A * U = cc A := by
    calc Uᴴ * A * U = Uᴴ * (U * cc A * Uᴴ) * U := by rw [hUA]
      _ = (Uᴴ * U) * cc A * (Uᴴ * U) := by simp only [Matrix.mul_assoc]
      _ = cc A := by rw [hU, Matrix.one_mul, Matrix.mul_one]
  have hm : (U * cc V)ᴴ * A * (U * cc V) = cc (Vᴴ * A * V) := by
    calc (U * cc V)ᴴ * A * (U * cc V) = (cc V)ᴴ * (Uᴴ * A * U) * cc V := by
          rw [Matrix.conjTranspose_mul]; simp only [Matrix.mul_assoc]
      _ = cc (Vᴴ * A * V) := by rw [hc, cc_mul, cc_mul, cc_conjTranspose]
  -- expectation values of a Hermitian observable are real
  have hr : (Vᴴ * A * V)ᴴ = Vᴴ * A * V := by
    rw [Matrix.conjTranspose_mul, Matrix.conjTranspose_mul,
      Matrix.conjTranspose_conjTranspose, hA.eq, Matrix.mul_assoc]
  have hd : ∀ k, cc (Vᴴ * A * V) k k = (Vᴴ * A * V) k k :=
    fun k => congrFun (congrFun hr k) k
  simp only [vacuumValue, hm, hd, Real.sign_neg, Complex.ofReal_neg, neg_mul,
    Finset.sum_neg_distrib, mul_neg]

/-- The vacuum value of a Hermitian observable `A` vanishes when some unitary `U` satisfies
`U * cc H * Uᴴ = -H` and `U * cc A * Uᴴ = A`. -/
theorem vacuumValue_eq_zero {H A U V : Matrix n n ℂ} {E : n → ℝ}
    (hV : IsEigenbasis H V E) (hA : A.IsHermitian) (hU : Uᴴ * U = 1)
    (hH : U * cc H * Uᴴ = -H) (hUA : U * cc A * Uᴴ = A) :
    vacuumValue A V E = 0 :=
  self_eq_neg.mp (vacuumValue_conjugate hV hV hA hU hH hUA)

/-- The vacuum value of a Hermitian observable `A` is odd in the strength `Z` of an external
potential `P`, if some unitary `U` satisfies `U * cc H₀ * Uᴴ = -H₀` for the free Hamiltonian `H₀`,
`U * cc P * Uᴴ = P` and `U * cc A * Uᴴ = A`. -/
theorem vacuumValue_odd {H₀ P A U V W : Matrix n n ℂ} {E F : n → ℝ} (Z : ℝ)
    (hV : IsEigenbasis (H₀ + (Z : ℂ) • P) V E) (hW : IsEigenbasis (H₀ - (Z : ℂ) • P) W F)
    (hA : A.IsHermitian) (hU : Uᴴ * U = 1) (hH : U * cc H₀ * Uᴴ = -H₀)
    (hP : U * cc P * Uᴴ = P) (hUA : U * cc A * Uᴴ = A) :
    vacuumValue A W F = -vacuumValue A V E := by
  refine vacuumValue_conjugate hV hW hA hU ?_ hUA
  have h : cc (H₀ + (Z : ℂ) • P) = cc H₀ + (Z : ℂ) • cc P := by
    ext i j
    simp [cc]
  rw [h, Matrix.mul_add, Matrix.add_mul, Matrix.mul_smul, Matrix.smul_mul, hH, hP]
  abel

/-- For the Hamiltonian `diag(1, 1, -1)` the vacuum value of the identity is `1/2`, in every
eigenbasis. -/
theorem vacuumValue_unbalanced {V : Matrix (Fin 3) (Fin 3) ℂ} {E : Fin 3 → ℝ}
    (h : IsEigenbasis (diagonal ![1, 1, -1]) V E) : vacuumValue 1 V E = 1 / 2 := by
  have h0 : IsEigenbasis (diagonal ![1, 1, -1]) (1 : Matrix (Fin 3) (Fin 3) ℂ)
      ![1, 1, -1] := by
    refine ⟨by simp, ?_⟩
    ext i j
    fin_cases i <;> fin_cases j <;> simp
  rw [vacuumValue_unique 1 h h0]
  simp [vacuumValue, Fin.sum_univ_succ, Real.sign_neg, Real.sign_one]

/-- The Pauli matrix that exchanges two levels. -/
def sigmaX : Matrix (Fin 2) (Fin 2) ℂ := !![0, 1; 1, 0]

/-- The two-level Hamiltonian `diag(7, -7)` with potential, observable and unitary all equal to
`sigmaX` meets the symmetry relations, and at strength `24` the vacuum value is `24/25`. -/
theorem vacuumValue_odd_witness :
    sigmaX.IsHermitian ∧ sigmaXᴴ * sigmaX = 1 ∧
    sigmaX * cc !![7, 0; 0, -7] * sigmaXᴴ = -!![7, 0; 0, -7] ∧
    sigmaX * cc sigmaX * sigmaXᴴ = sigmaX ∧
    IsEigenbasis (!![7, 0; 0, -7] + ((24 : ℝ) : ℂ) • sigmaX)
      !![4 / 5, -3 / 5; 3 / 5, 4 / 5] ![25, -25] ∧
    vacuumValue sigmaX !![4 / 5, -3 / 5; 3 / 5, 4 / 5] ![25, -25] = 24 / 25 := by
  have hs : Real.sign 25 = 1 := Real.sign_of_pos (by norm_num)
  -- real entries are unchanged by complex conjugation
  have real : ∀ z : ℂ, z.im = 0 → star z = z := fun z h => Complex.conj_eq_iff_im.mpr h
  have hcc : cc !![7, 0; 0, -7] = !![7, 0; 0, -7] := by
    ext i j
    fin_cases i <;> fin_cases j
    · exact real 7 (by norm_num)
    · exact real 0 (by norm_num)
    · exact real 0 (by norm_num)
    · exact real (-7) (by norm_num)
  have hcs : cc sigmaX = sigmaX := by
    ext i j
    fin_cases i <;> fin_cases j <;> simp [cc, sigmaX]
  have hct : (!![4 / 5, -3 / 5; 3 / 5, 4 / 5] : Matrix (Fin 2) (Fin 2) ℂ)ᴴ =
      !![4 / 5, 3 / 5; -3 / 5, 4 / 5] := by
    ext i j
    fin_cases i <;> fin_cases j
    · exact real (4 / 5) (by norm_num)
    · exact real (3 / 5) (by norm_num)
    · exact real (-3 / 5) (by norm_num)
    · exact real (4 / 5) (by norm_num)
  refine ⟨?_, ?_, ?_, ?_, ⟨?_, ?_⟩, ?_⟩
  · ext i j
    fin_cases i <;> fin_cases j <;> simp [sigmaX]
  · ext i j
    fin_cases i <;> fin_cases j <;> simp [sigmaX, Matrix.mul_apply, Fin.sum_univ_succ]
  · rw [hcc]
    ext i j
    fin_cases i <;> fin_cases j <;> simp [sigmaX, Matrix.mul_apply, Fin.sum_univ_succ]
  · rw [hcs]
    ext i j
    fin_cases i <;> fin_cases j <;> simp [sigmaX, Matrix.mul_apply, Fin.sum_univ_succ]
  · rw [hct]
    ext i j
    fin_cases i <;> fin_cases j <;> norm_num [Matrix.mul_apply, Fin.sum_univ_succ]
  · ext i j
    fin_cases i <;> fin_cases j <;>
      norm_num [sigmaX, Matrix.mul_apply, Fin.sum_univ_succ, Matrix.diagonal_apply,
        Complex.ext_iff]
  · rw [vacuumValue, hct]
    norm_num [sigmaX, Matrix.mul_apply, Fin.sum_univ_succ, Real.sign_neg, hs]

end

end VacuumChargeConjugation
```

```lean
#print axioms VacuumChargeConjugation.vacuumValue_conjugate
-- 'VacuumChargeConjugation.vacuumValue_conjugate' depends on axioms: [propext, Classical.choice, Quot.sound]
#print axioms VacuumChargeConjugation.vacuumValue_eq_zero
-- 'VacuumChargeConjugation.vacuumValue_eq_zero' depends on axioms: [propext, Classical.choice, Quot.sound]
#print axioms VacuumChargeConjugation.vacuumValue_odd
-- 'VacuumChargeConjugation.vacuumValue_odd' depends on axioms: [propext, Classical.choice, Quot.sound]
#print axioms VacuumChargeConjugation.vacuumValue_unbalanced
-- 'VacuumChargeConjugation.vacuumValue_unbalanced' depends on axioms: [propext, Classical.choice, Quot.sound]
```

## From the mode pairing to the Lean proof

`exists_eigenbasis` takes the eigenvectors from Mathlib's spectral theorem, so every Hermitian matrix has a vacuum value. In `vacuumValue_unique`, `tr` is the trace formula, `key` the overlap relation, and `signs` its version for the signs, proved by cases on whether an overlap is zero. The last `calc` identifies the two sign operators.

The lemmas `cc_mul` and `cc_conjTranspose` let conjugation pass through products and adjoints. `IsEigenbasis.conjugate` uses them to show that the columns of `U * cc V` are orthonormal eigenvectors of `H'` with energies `-E k`.

`vacuumValue_conjugate` first replaces the given eigenbasis of `H'` by this one. Then `hc` is $U^\dagger AU=\bar A$, `hm` transforms the matrix $V^\dagger AV$, whose diagonal holds the expectation values, and `hr` and `hd` show that this diagonal is real. The final `simp only` takes the minus sign out of the sum.

`vacuumValue_eq_zero` sets $H'=H$ and uses that a number equal to its own negative is zero. `vacuumValue_odd` checks the symmetry relation for $H_0\pm ZP$ and applies the reversal theorem. `vacuumValue_unbalanced` computes your $1/2$ in the standard basis and carries it to every eigenbasis by uniqueness. `vacuumValue_odd_witness` checks the two-level example at $Z=24$ entry by entry, which shows that the symmetry relations allow a nonzero value.
